import Mathlib

/-!
# Volume and area integrand of a solder joint with one bulge mode

A molten solder joint spans two coaxial circular pads of radius a on parallel plates and is pinned at the pad rims. The axial coordinate z is measured from the midplane, and the pads lie at z = ±c, so c is half the distance between the plates. The joint is modelled as a body of revolution whose radius r(z) obeys r² = a² + k(c² − z²), with bulge amplitude k > 0. The symbol sq stands for r² at height z. The squared radius at the equator, z = 0, is rₑ² = a² + kc². Vm is the volume of the joint, the integral of πr² from −c to c; its value 2πa²c + 4πkc³/3 is taken as a premise. The free surface area is the integral of 2π√(r²(1 + r′²)), where r′ = dr/dz and r²(1 + r′²) = r² + (d(r²)/dz)²/4.
-/

open Real

namespace VolumeAndAreaIntegrandOfA

/-- The joint volume 2πa²c + 4πkc³/3 equals (2πc/3)(2rₑ² + a²), where rₑ² = a² + kc² is the squared equatorial radius. -/
theorem joint_volume_in_terms_of_equatorial_radius (a c k Vm : ℝ) (ha : 0 < a) (hc : 0 < c) (hk : 0 < k)
    (eVm : Vm = 2 * π * a ^ 2 * c + 4 * π * k * c ^ 3 / 3) :
    Vm = 2 * π * c * (2 * (a ^ 2 + k * c ^ 2) + a ^ 2) / 3 := by
  subst eVm
  ring

/-- For the profile r² = a² + k(c² − z²), the expression r² + (d(r²)/dz)²/4 under the square root in the free-area integral equals a² + kc² + k(k − 1)z². -/
theorem free_area_radicand_of_bulge_profile (a c k z sq : ℝ) (ha : 0 < a) (hc : 0 < c) (hk : 0 < k)
    (esq : sq = a ^ 2 + k * (c ^ 2 - z ^ 2)) :
    sq + (deriv (fun z ↦ a ^ 2 + k * (c ^ 2 - z ^ 2)) z) ^ 2 / 4 = a ^ 2 + k * c ^ 2 + k * (k - 1) * z ^ 2 := by
  subst esq
  have hder : HasDerivAt (fun z ↦ a ^ 2 + k * (c ^ 2 - z ^ 2)) _ z :=
    ((((hasDerivAt_id' _).fun_pow 2).const_sub (c ^ 2)).const_mul k).const_add (a ^ 2)
  rw [hder.deriv]
  ring

end VolumeAndAreaIntegrandOfA
